import Mathlib

/-!
# Error propagation for the fringe ratio, coupler imbalance and extinction of a Mach–Zehnder switch

A Mach–Zehnder switch has two identical lossless couplers, each sending the power fraction ½ + d to the opposite guide, joined by two arms of equal loss. A fringe has the ratio ρ = Pmin/Pmax and the extinction −10 log₁₀ ρ in decibels. For a bar path (same guide in and out), ρ = 4d². Each power reading P has an independent error of variance ε²P² + σ₀², propagated to first order.

The symbol en is the relative error ε. In the variance of the fringe ratio, am is the minimum power Pmin, bm is the maximum power Pmax, and nn is the absolute noise σ₀. In the variance of the imbalance, nn is instead σ₀/Pmax, and rr is the ratio ρ. Both x and z denote the magnitude |d| of the coupler imbalance. These quantities are taken positive, and log is the natural logarithm.
-/

open Real

namespace ErrorPropagationForTheFringeRatio

/-- The squared partial derivatives of ρ = Pmin/Pmax with respect to the two readings, each multiplied by that reading's variance ε²P² + σ₀², add up to 2ε²ρ² + (1 + ρ²)σ₀²/Pmax². -/
theorem fringe_ratio_first_order_variance (am bm en nn : ℝ) (ham : 0 < am) (hbm : 0 < bm) (hen : 0 < en) (hnn : 0 < nn) :
    (deriv (fun am ↦ am / bm) am) ^ 2 * (en ^ 2 * am ^ 2 + nn ^ 2) + (deriv (fun bm ↦ am / bm) bm) ^ 2 * (en ^ 2 * bm ^ 2 + nn ^ 2) = 2 * en ^ 2 * (am / bm) ^ 2 + (1 + (am / bm) ^ 2) * nn ^ 2 / bm ^ 2 := by
  have hder1 : HasDerivAt (fun am ↦ am / bm) _ am :=
    (hasDerivAt_id' _).div_const bm
  have hder2 : HasDerivAt (fun bm ↦ am / bm) _ bm :=
    (hasDerivAt_const _ am).fun_div (hasDerivAt_id' _) (by positivity)
  rw [hder1.deriv, hder2.deriv]
  field_simp
  ring

/-- At the bar ratio ρ = 4d², the squared derivative of |d| = √ρ/2 with respect to ρ, multiplied by the ratio's variance 2ε²ρ² + (1 + ρ²)(σ₀/Pmax)², equals ε²d²/2 + (1 + 16d⁴)(σ₀/Pmax)²/(8d)². -/
theorem imbalance_first_order_variance_from_bar_fringe (x en nn : ℝ) (hx : 0 < x) (hen : 0 < en) (hnn : 0 < nn) :
    (deriv (fun rr ↦ √rr / 2) (4 * x ^ 2)) ^ 2 * (2 * en ^ 2 * (4 * x ^ 2) ^ 2 + (1 + (4 * x ^ 2) ^ 2) * nn ^ 2) = en ^ 2 * x ^ 2 / 2 + (1 + 16 * x ^ 4) * nn ^ 2 / (8 * x) ^ 2 := by
  have hder : HasDerivAt (fun rr ↦ √rr / 2) _ (4 * x ^ 2) :=
    ((hasDerivAt_id' _).sqrt (by positivity)).div_const 2
  rw [hder.deriv]
  field_simp
  rw [Real.sq_sqrt (by positivity)]
  ring

/-- The derivative of the bar extinction −20 log₁₀(2|d|) with respect to the imbalance magnitude |d| is −20/(|d| ln 10). -/
theorem bar_extinction_derivative_wrt_imbalance (z : ℝ) (hz : 0 < z) (hne : log 10 ≠ 0) (hne1 : z * log 10 ≠ 0) :
    deriv (fun z ↦ (-20) * log (2 * z) / log 10) z = (-20) / (z * log 10) := by
  have hder : HasDerivAt (fun z ↦ (-20) * log (2 * z) / log 10) _ z :=
    ((((hasDerivAt_id' _).const_mul 2).log (by positivity)).const_mul (-20)).div_const (log 10)
  rw [hder.deriv]
  ring

end ErrorPropagationForTheFringeRatio
